import Mathlib

/-!
# Relaxation of the Dissociation Equilibrium of Fluorine in Helium

In a closed cell of constant volume, fluorine dissociates and recombines by F₂ + M ⇌ 2F + M, with helium as the only collision partner M. The concentration of M is m, and the equilibrium concentrations of F₂ and F are a and f. A disturbance x changes [F₂] to a + x and, since fluorine is conserved, [F] to f − 2x. F₂ is lost at the rate kd·m·[F₂] and formed at the rate kr·m·[F]².

For the temperature dependence, b = 1/(k_B·T), kd is proportional to exp(−b·ea), and K = kd/kr equals K₀·exp(−b·dd), with constant energies ea and dd and constant K₀. The relaxation time τ is given by 1/τ = m·kd·√(1 + s), where s = 16C/K = g·exp(b·dd), C = [F₂] + [F]/2 and g = 16C/K₀. The logarithm of τ is written without its constant term.
-/

open Real

namespace RelaxationOfTheDissociationEquilibriumOf

/-- The derivative of the net formation rate of F₂ with respect to the disturbance x, taken at x = 0, is −m·(kd + 4·kr·f). -/
theorem deriv_net_f2_formation_rate_at_equilibrium (m a f kd kr : ℝ) (hm : 0 < m) (ha : 0 < a) (hf : 0 < f) (hkd : 0 < kd) (hkr : 0 < kr) :
    deriv (fun x ↦ (-kd) * m * (a + x) + kr * m * (f - 2 * x) ^ 2) 0 = (-m) * (kd + 4 * kr * f) := by
  have hder : HasDerivAt (fun x ↦ (-kd) * m * (a + x) + kr * m * (f - 2 * x) ^ 2) _ 0 :=
    (((hasDerivAt_id' _).const_add a).const_mul ((-kd) * m)).fun_add (((((hasDerivAt_id' _).const_mul 2).const_sub f).fun_pow 2).const_mul (kr * m))
  rw [hder.deriv]
  ring

/-- At constant helium density and fluorine loading, the derivative of ln τ with respect to b is ea − (dd/2)·s/(1 + s), where s = g·exp(b·dd). -/
theorem deriv_log_relaxation_time_wrt_inverse_temperature (b ea dd g : ℝ) (hb : 0 < b) (hea : 0 < ea) (hdd : 0 < dd) (hg : 0 < g) :
    deriv (fun b ↦ -log (exp ((-b) * ea) * √(1 + g * exp (b * dd)))) b = ea - dd / 2 * g * exp (b * dd) / (1 + g * exp (b * dd)) := by
  have hder : HasDerivAt (fun b ↦ -log (exp ((-b) * ea) * √(1 + g * exp (b * dd)))) _ b :=
    ((((hasDerivAt_id' _).fun_neg.mul_const ea).exp.fun_mul (((((hasDerivAt_id' _).mul_const dd).exp.const_mul g).const_add 1).sqrt (by positivity))).log (by positivity)).fun_neg
  rw [hder.deriv]
  field_simp
  rw [Real.sq_sqrt (by positivity)]
  ring

end RelaxationOfTheDissociationEquilibriumOf
